import Mathlib

/-!
# An electron hopping with trapping and release: waiting times and mean square displacement

An electron starts free on an infinite chain of cells of spacing a. When free, it hops at total rate w, left or right equally, and is captured at rate kc; when trapped, it stays put until released at rate kr. Write gam = kc + kr; t is time.

The waits between hops are independent. Their density has the Laplace transform psis, or psir as a rational function of the Laplace variable s, with g = 1 + kc/(s + kr). The mean wait mom1 and mean squared wait mom2, obtained by expanding this transform, are taken as given.

Dfree = a²w/2 is the trap-free diffusion coefficient. At long times the mean square displacement approaches 2·Dsym·t + Offsym, with trap-limited diffusion coefficient Dsym and constant offset Offsym. The probability of being free at time t is ff. All rates, a, s and t are positive.
-/

open Real

namespace AnElectronHoppingWithTrappingAnd

/-- The Laplace transform of the waiting-time density, w/(s·g + w), equals w(s + kr)/(s² + (w + gam)s + w·kr). -/
theorem waiting_time_transform_rational_form (s w kc kr gam psir g psis : ℝ) (hs : 0 < s) (hw : 0 < w) (hkc : 0 < kc) (hkr : 0 < kr)
    (egam : gam = kc + kr) (epsir : psir = w * (s + kr) / (s ^ 2 + (w + gam) * s + w * kr))
    (eg : g = 1 + kc / (s + kr)) (epsis : psis = w / (s * g + w)) :
    psis = psir := by
  subst epsis eg epsir egam
  field_simp
  ring

/-- With the mean wait mom1 = gam/(w·kr), the random-walk expression a²/(2·mom1) equals the trap-limited diffusion coefficient Dsym = Dfree·kr/gam. -/
theorem diffusion_coefficient_from_mean_wait (w kc kr a Dfree gam Dsym mom1 : ℝ) (hw : 0 < w) (hkc : 0 < kc) (hkr : 0 < kr)
    (ha : 0 < a) (eDfree : Dfree = a ^ 2 * w / 2) (egam : gam = kc + kr)
    (eDsym : Dsym = Dfree * kr / gam) (emom1 : mom1 = gam / (w * kr)) :
    a ^ 2 / (2 * mom1) = Dsym := by
  subst emom1 eDsym egam eDfree
  field_simp

/-- With mom1 = gam/(w·kr) and mom2 = 2·mom1² + 2·kc/(w·kr²), the random-walk expression a²(mom2 − 2·mom1²)/(2·mom1²) equals the offset Offsym = 2·Dfree·kc/gam². -/
theorem offset_from_waiting_time_moments (w kc kr a Dfree gam Offsym mom1 mom2 : ℝ) (hw : 0 < w) (hkc : 0 < kc) (hkr : 0 < kr)
    (ha : 0 < a) (eDfree : Dfree = a ^ 2 * w / 2) (egam : gam = kc + kr)
    (eOffsym : Offsym = 2 * Dfree * kc / gam ^ 2) (emom1 : mom1 = gam / (w * kr))
    (emom2 : mom2 = 2 * mom1 ^ 2 + 2 * kc / (w * kr ^ 2)) :
    a ^ 2 * (mom2 - 2 * mom1 ^ 2) / (2 * mom1 ^ 2) = Offsym := by
  subst emom2 emom1 eOffsym egam eDfree
  field_simp
  ring

/-- The free probability ff = (kr + kc·exp(−gam·t))/gam satisfies the rate equation d(ff)/dt = kr − gam·ff. -/
theorem free_probability_satisfies_rate_equation (t kc kr gam ff : ℝ) (ht : 0 < t) (hkc : 0 < kc) (hkr : 0 < kr) (egam : gam = kc + kr)
    (eff : ff = (kr + kc * exp ((-gam) * t)) / gam) :
    deriv (fun t ↦ (kr + kc * exp ((-(kc + kr)) * t)) / (kc + kr)) t = kr - gam * ff := by
  subst eff egam
  have hder : HasDerivAt (fun t ↦ (kr + kc * exp ((-(kc + kr)) * t)) / (kc + kr)) _ t :=
    ((((hasDerivAt_id' _).const_mul (-(kc + kr))).exp.const_mul kc).const_add kr).div_const (kc + kr)
  rw [hder.deriv]
  field_simp
  ring

/-- The mean square displacement 2·Dfree·(kr/gam)·t + (2·Dfree·kc/gam²)(1 − exp(−gam·t)) has time derivative 2·Dfree·ff, where ff = (kr + kc·exp(−gam·t))/gam is the free probability. -/
theorem mean_square_displacement_slope_proportional_to_free_probability (t w kc kr a Dfree gam ff : ℝ) (ht : 0 < t) (hw : 0 < w) (hkc : 0 < kc) (hkr : 0 < kr)
    (ha : 0 < a) (eDfree : Dfree = a ^ 2 * w / 2) (egam : gam = kc + kr)
    (eff : ff = (kr + kc * exp ((-gam) * t)) / gam) :
    deriv (fun t ↦ 2 * (a ^ 2 * w / 2 * kr / (kc + kr)) * t + 2 * (a ^ 2 * w / 2) * kc / (kc + kr) ^ 2 * (1 - exp ((-(kc + kr)) * t))) t = 2 * Dfree * ff := by
  subst eff egam eDfree
  have hder : HasDerivAt (fun t ↦ 2 * (a ^ 2 * w / 2 * kr / (kc + kr)) * t + 2 * (a ^ 2 * w / 2) * kc / (kc + kr) ^ 2 * (1 - exp ((-(kc + kr)) * t))) _ t :=
    ((hasDerivAt_id' _).const_mul (2 * (a ^ 2 * w / 2 * kr / (kc + kr)))).fun_add ((((hasDerivAt_id' _).const_mul (-(kc + kr))).exp.const_sub 1).const_mul (2 * (a ^ 2 * w / 2) * kc / (kc + kr) ^ 2))
  rw [hder.deriv]
  field_simp

end AnElectronHoppingWithTrappingAnd
